import Mathlib

/-!
# Effect of a photon energy scale error on laser parameters inferred from Compton edges

Electrons meet a linearly polarised plane wave head-on (ħ=c=1). The following relations are premises. At fraction f of the full pulse energy, the first-harmonic Compton edge ω′ obeys P/(2ω′)−1 = u+v·f, where P is the incoming electron's energy plus its longitudinal momentum. The intercept is u = 1/(2η) and the slope is v = a₀²/(4η). Here a₀ is the laser strength at full pulse energy, and η = k·p/m², with wave four-vector k, electron four-momentum p and electron mass m. Hence a₀ = √(2v/u), and the quantum nonlinearity parameter is χ = a₀η = √(v/(2u³)).

The variable ep is a common relative error of the photon energy scale: multiplying every edge by 1+ep turns u into (1+u)/(1+ep)−1 and v into v/(1+ep). The theorems differentiate the natural logarithms of the resulting a₀ and χ with respect to ep.
-/

open Real

namespace EffectOfAPhotonEnergyScale

/-- For positive intercept u and slope v, the derivative of the logarithm of the inferred laser strength a₀ with respect to the scale error ep, at ep = 0, is 1/(2u), which is η. -/
theorem log_laser_strength_deriv_wrt_scale_error (u v : ℝ) (hu : 0 < u) (hv : 0 < v) (hne : (1 + u) / (1 + 0) - 1 ≠ 0) :
    deriv (fun ep ↦ log (2 * (v / (1 + ep)) / ((1 + u) / (1 + ep) - 1)) / 2) 0 = 1 / (2 * u) := by
  have hder : HasDerivAt (fun ep ↦ log (2 * (v / (1 + ep)) / ((1 + u) / (1 + ep) - 1)) / 2) _ 0 :=
    (((((hasDerivAt_const _ v).fun_div ((hasDerivAt_id' _).const_add 1) (by positivity)).const_mul 2).fun_div (((hasDerivAt_const _ (1 + u)).fun_div ((hasDerivAt_id' _).const_add 1) (by positivity)).sub_const 1) (by positivity)).log (by positivity)).div_const 2
  rw [hder.deriv]
  grind

/-- For positive intercept u and slope v, the derivative of the logarithm of the inferred quantum nonlinearity parameter χ with respect to the scale error ep, at ep = 0, is 1 + 3/(2u), which is 1 + 3η. -/
theorem log_quantum_nonlinearity_deriv_wrt_scale_error (u v : ℝ) (hu : 0 < u) (hv : 0 < v) (hne : 2 * ((1 + u) / (1 + 0) - 1) ^ 3 ≠ 0) :
    deriv (fun ep ↦ log (v / (1 + ep) / (2 * ((1 + u) / (1 + ep) - 1) ^ 3)) / 2) 0 = 1 + 3 / (2 * u) := by
  have hder : HasDerivAt (fun ep ↦ log (v / (1 + ep) / (2 * ((1 + u) / (1 + ep) - 1) ^ 3)) / 2) _ 0 :=
    ((((hasDerivAt_const _ v).fun_div ((hasDerivAt_id' _).const_add 1) (by positivity)).fun_div (((((hasDerivAt_const _ (1 + u)).fun_div ((hasDerivAt_id' _).const_add 1) (by positivity)).sub_const 1).fun_pow 3).const_mul 2) (by positivity)).log (by positivity)).div_const 2
  rw [hder.deriv]
  grind

end EffectOfAPhotonEnergyScale
